import Mathlib

/-!
# The Philibert Absorption Factor in X-ray Microanalysis

An electron beam enters a flat, homogeneous half-space along the surface normal and generates characteristic X-rays, which are attenuated on their way out by the Beer–Lambert law. At mass depth z (density times depth), the generated intensity is taken as proportional to exp(−sz)·[1 − exp(−sz/q)], where s > 0 is the decay constant per unit mass depth and the pure number q > 0 is the build-up parameter. The variable u is X/s, where X is the sample's mass attenuation coefficient for the line times the cosecant of the take-off angle, measured from the surface plane. The Philibert absorption factor, the fraction of the intensity generated towards the detector that escapes, is then (1 + q)/((1 + u)(1 + q(1 + u))).
-/

open Real

namespace ThePhilibertAbsorptionFactorInX

/-- For positive u and q, the Philibert absorption factor is the product of 1/(1 + u) and 1/(1 + qu/(1 + q)). -/
theorem philibert_factor_eq_product (q u : ℝ) (hq : 0 < q) (hu : 0 < u) :
    (1 + q) / ((1 + u) * (1 + q * (1 + u))) = 1 / (1 + u) * 1 / (1 + q * u / (1 + q)) := by
  field_simp
  ring

/-- The derivative of the Philibert absorption factor with respect to u, taken at zero absorption (u = 0), is −(1 + 2q)/(1 + q). -/
theorem deriv_philibert_factor_at_zero_absorption (q : ℝ) (hq : 0 < q) (hne : (1 + 0) * (1 + q * (1 + 0)) ≠ 0) :
    deriv (fun u ↦ (1 + q) / ((1 + u) * (1 + q * (1 + u)))) 0 = (-(1 + 2 * q)) / (1 + q) := by
  have hder : HasDerivAt (fun u ↦ (1 + q) / ((1 + u) * (1 + q * (1 + u)))) _ 0 :=
    (hasDerivAt_const _ (1 + q)).fun_div (((hasDerivAt_id' _).const_add 1).fun_mul ((((hasDerivAt_id' _).const_add 1).const_mul q).const_add 1)) (by positivity)
  rw [hder.deriv]
  field_simp
  ring

end ThePhilibertAbsorptionFactorInX
